import Mathlib

/-!
# Three trapped atoms: a cyclic shift of coordinates and error propagation for the symmetry type

Three identical atoms of mass M on a line, in a harmonic trap of angular frequency ω with pair potential (g/2)Mω²(xⱼ−xₖ)², occupy the lowest state of one permutation symmetry type. Their positions are xⱼ = Xc/√3 + √(2/3)·rho·cos(phi−2πj/3); xa is x₁. Detection blurs each position by independent Gaussian errors of equal variance. Vs, Qs and Ys are the measured means of Xc², rho² and rho⁴. The centre-of-mass frequency is fcs = ω/(2π), the breathing frequency is fbs = Ω/π with Ω = ω√(1+3g), and ks = M/ħ. With r = fbs/(2·fcs) and b = ħ/(MΩ) = 1/(π·ks·fbs), the model gives g = (r²−1)/3 and the state's angular quantum number ν = (Qs−2·Vs)/b+r−1 (0 symmetric, 1 mixed, 3 antisymmetric), treated as real. The blur-free combination Gs = (2·Qs²−Ys)/b² is predicted to equal ν(ν+1). Derivatives, used for error propagation, hold the other readings fixed.
-/

open Real

namespace ThreeTrappedAtomsACyclicShift

/-- After 2π/3 is added to the angle phi, the position of atom 2 equals the original position of atom 1. -/
theorem second_position_at_shifted_angle_eq_first_position (Xc rho phi xa : ℝ) (hXc : 0 < Xc) (hrho : 0 < rho) (hphi : 0 < phi)
    (exa : xa = Xc / √3 + √(2 / 3) * rho * cos (phi - 2 * π / 3)) :
    Xc / √3 + √(2 / 3) * rho * cos (phi + 2 * π / 3 - 4 * π / 3) = xa := by
  subst exa
  ring

/-- The breathing frequency times the derivative of the coupling g with respect to that frequency equals (2/3)r². -/
theorem coupling_sensitivity_to_breathing_frequency (fbs fcs : ℝ) (hfbs : 0 < fbs) (hfcs : 0 < fcs) :
    fbs * deriv (fun fbs ↦ ((fbs / (2 * fcs)) ^ 2 - 1) / 3) fbs = 2 / 3 * (fbs / (2 * fcs)) ^ 2 := by
  have hder : HasDerivAt (fun fbs ↦ ((fbs / (2 * fcs)) ^ 2 - 1) / 3) _ fbs :=
    ((((hasDerivAt_id' _).div_const (2 * fcs)).fun_pow 2).sub_const 1).div_const 3
  rw [hder.deriv]
  ring

/-- The centre-of-mass frequency times the derivative of the inferred angular quantum number ν with respect to that frequency equals −r = −fbs/(2·fcs). -/
theorem angular_number_sensitivity_to_centre_of_mass_frequency (fbs fcs Qs Vs ks : ℝ) (hfbs : 0 < fbs) (hfcs : 0 < fcs) (hQs : 0 < Qs) (hVs : 0 < Vs)
    (hks : 0 < ks) :
    fcs * deriv (fun fcs ↦ π * ks * fbs * (Qs - 2 * Vs) + fbs / (2 * fcs) - 1) fcs = (-fbs) / (2 * fcs) := by
  have hder : HasDerivAt (fun fcs ↦ π * ks * fbs * (Qs - 2 * Vs) + fbs / (2 * fcs) - 1) _ fcs :=
    (((hasDerivAt_const _ fbs).fun_div ((hasDerivAt_id' _).const_mul 2) (by positivity)).const_add (π * ks * fbs * (Qs - 2 * Vs))).sub_const 1
  rw [hder.deriv]
  field_simp
  ring

/-- The derivative of the blur-free combination (2·Qs²−Ys)/b² with respect to Qs, the measured mean of rho², equals 4·Qs/b². -/
theorem blur_free_combination_deriv_mean_square_radius (fbs Qs Ys ks : ℝ) (hfbs : 0 < fbs) (hQs : 0 < Qs) (hYs : 0 < Ys) (hks : 0 < ks) :
    deriv (fun Qs ↦ (2 * Qs ^ 2 - Ys) * (π * ks * fbs) ^ 2) Qs = 4 * Qs * (π * ks * fbs) ^ 2 := by
  have hder : HasDerivAt (fun Qs ↦ (2 * Qs ^ 2 - Ys) * (π * ks * fbs) ^ 2) _ Qs :=
    ((((hasDerivAt_id' _).fun_pow 2).const_mul 2).sub_const Ys).mul_const ((π * ks * fbs) ^ 2)
  rw [hder.deriv]
  ring

/-- The breathing frequency times the derivative of the blur-free combination Gs with respect to that frequency equals 2·Gs. -/
theorem blur_free_combination_sensitivity_to_breathing_frequency (fbs Qs Ys ks Gs : ℝ) (hfbs : 0 < fbs) (hQs : 0 < Qs) (hYs : 0 < Ys) (hks : 0 < ks)
    (eGs : Gs = (2 * Qs ^ 2 - Ys) * (π * ks * fbs) ^ 2) :
    fbs * deriv (fun fbs ↦ (2 * Qs ^ 2 - Ys) * (π * ks * fbs) ^ 2) fbs = 2 * Gs := by
  subst eGs
  have hder : HasDerivAt (fun fbs ↦ (2 * Qs ^ 2 - Ys) * (π * ks * fbs) ^ 2) _ fbs :=
    (((hasDerivAt_id' _).const_mul (π * ks)).fun_pow 2).const_mul (2 * Qs ^ 2 - Ys)
  rw [hder.deriv]
  ring

end ThreeTrappedAtomsACyclicShift
